import Mathlib

/-!
# Filling factor and shift of composite-fermion states on a sphere

N spin-polarised electrons occupy the lowest Landau level on a sphere pierced by N_φ flux quanta. The filling factor ν and the shift S satisfy N = ν(N_φ + S). In the composite-fermion picture, taken as a premise, each electron binds two flux quanta, and the resulting particles see the effective flux N_φ* = N_φ − 2(N − 1). The symbol f is its magnitude |N_φ*|, and p is the number of filled composite-fermion Landau levels. Level j = 0, 1, … holds f + 1 + 2j states, so N = p(f + p). Hence N_φ = 2(p(f + p) − 1) ± f, with the sign of N_φ*. The theorems are algebraic identities for positive real p and f, with these expressions for N and N_φ inserted.
-/

open Real

namespace FillingFactorAndShiftOfComposite

/-- For positive effective flux, N = p(f + p) and N_φ = 2(N − 1) + f satisfy N = ν(N_φ + S) with filling factor ν = p/(2p + 1) and shift S = 2 + p. -/
theorem jain_filling_and_shift_for_positive_effective_flux (p f : ℝ) (hp : 0 < p) (hf : 0 < f) :
    p * (f + p) = p / (2 * p + 1) * (2 * (p * (f + p) - 1) + f + 2 + p) := by
  field_simp
  ring

/-- For negative effective flux and 2p − 1 ≠ 0, N = p(f + p) and N_φ = 2(N − 1) − f satisfy N = ν(N_φ + S) with filling factor ν = p/(2p − 1) and shift S = 2 − p. -/
theorem jain_filling_and_shift_for_negative_effective_flux (p f : ℝ) (hp : 0 < p) (hf : 0 < f) (hne : 2 * p - 1 ≠ 0) :
    p * (f + p) = p / (2 * p - 1) * (2 * (p * (f + p) - 1) - f + 2 - p) := by
  grind

end FillingFactorAndShiftOfComposite
